import Mathlib

/-!
# Gibbs energy of silicide formation from silicon nitride and a metal

Silicon nitride reacts with a metal M to form a silicide and nitrogen: Si₃N₄ + 3z M ⇌ 3 M_zSi + 2 N₂. The solids are pure phases, and a steady supply of ideal gas fixes the nitrogen partial pressure.

Here z is the number of metal atoms per silicon atom in the silicide, and xi is the extent of reaction. The initial amounts of Si₃N₄ and M are n1 and n2. The chemical potentials of Si₃N₄, M, M_zSi and N₂ are m1, m2, m3 and m4, all constant during the reaction.

The temperature is t, the nitrogen partial pressure q, the standard pressure q0 and the gas constant Rg. The standard reaction enthalpy hv and entropy sv, per mole of Si₃N₄ consumed, do not depend on temperature. All these quantities are assumed positive.
-/

open Real

namespace GibbsEnergyOfSilicideFormationFrom

/-- The derivative of the Gibbs energy with respect to the extent of reaction is the sum of the chemical potentials of the products minus that of the reactants, each weighted by its stoichiometric coefficient. -/
theorem deriv_gibbs_energy_wrt_extent_of_reaction (z xi n1 n2 m1 m2 m3 m4 : ℝ) (hz : 0 < z) (hxi : 0 < xi) (hn1 : 0 < n1) (hn2 : 0 < n2)
    (hm1 : 0 < m1) (hm2 : 0 < m2) (hm3 : 0 < m3) (hm4 : 0 < m4) :
    deriv (fun xi ↦ (n1 - xi) * m1 + (n2 - 3 * z * xi) * m2 + 3 * xi * m3 + 2 * xi * m4) xi = 3 * m3 + 2 * m4 - m1 - 3 * z * m2 := by
  have hder : HasDerivAt (fun xi ↦ (n1 - xi) * m1 + (n2 - 3 * z * xi) * m2 + 3 * xi * m3 + 2 * xi * m4) _ xi :=
    (((((hasDerivAt_id' _).const_sub n1).mul_const m1).fun_add ((((hasDerivAt_id' _).const_mul (3 * z)).const_sub n2).mul_const m2)).fun_add (((hasDerivAt_id' _).const_mul 3).mul_const m3)).fun_add (((hasDerivAt_id' _).const_mul 2).mul_const m4)
  rw [hder.deriv]
  ring

/-- At fixed nitrogen partial pressure, the derivative of the reaction Gibbs energy with respect to temperature is −(sv − 2 Rg ln(q/q0)). -/
theorem deriv_reaction_gibbs_energy_wrt_temperature (t q q0 Rg hv sv : ℝ) (ht : 0 < t) (hq : 0 < q) (hq0 : 0 < q0) (hRg : 0 < Rg)
    (hhv : 0 < hv) (hsv : 0 < sv) :
    deriv (fun t ↦ hv - t * sv + 2 * Rg * t * log (q / q0)) t = -(sv - 2 * Rg * log (q / q0)) := by
  have hder : HasDerivAt (fun t ↦ hv - t * sv + 2 * Rg * t * log (q / q0)) _ t :=
    (((hasDerivAt_id' _).mul_const sv).const_sub hv).fun_add (((hasDerivAt_id' _).const_mul (2 * Rg)).mul_const (log (q / q0)))
  rw [hder.deriv]
  ring

end GibbsEnergyOfSilicideFormationFrom
